import Mathlib

/-!
# Tikhonov inversion of a dipolar trace with two distances and two samples

Weakly coupled, isotropically oriented spin pairs at distance r give the signal κ(Dt/r³), with dipolar constant D and κ(x) = ∫₀¹cos(xu)dz, u = 1−3z². Two distances, r₁ and qq·r₁, give readings v0 at time 0 and v1 at time T, with uncorrelated zero-mean noise of standard deviation sg. Put x = DT/r₁³, kk = κ(x), k₂ = κ(x/qq³), kb = (kk+k₂)/2, dl = (kk−k₂)/2 (its magnitude in the sensitivity derivative), ets = kb·dl/(1+kb²).

Tikhonov inversion with parameter a minimises (m−v0)² + (kb·m+dl·dd−v1)² + a²·dd² over total population m and population contrast dd = P₁−P₂. The unregularised contrast is dus; the estimate is f·dus, with filter factor f = ss²/(ss²+a²), sensitivity ss = |dl|/√(1+kb²), and s2s = ss².

In the error theorems, dd is the true contrast, y = a², and Es is the estimate's mean square error. In the last theorem, y = |u|.
-/

open Real

namespace TikhonovInversionOfADipolarTrace

/-- For positive a, dd and dl, inserting the total population m = v0 + ets·(dus − dd), with dus = (v1 − kb·v0)/dl, turns the Tikhonov functional into s2s·(dd − dus)² + a²·dd². -/
theorem tikhonov_functional_after_eliminating_total (a dd dl kb v0 v1 dus ets s2s : ℝ) (ha : 0 < a) (hdd : 0 < dd) (hdl : 0 < dl)
    (hne : 1 + kb ^ 2 ≠ 0) (edus : dus = (v1 - kb * v0) / dl)
    (eets : ets = kb * dl / (1 + kb ^ 2)) (es2s : s2s = dl ^ 2 / (1 + kb ^ 2)) :
    (v0 + ets * (dus - dd) - v0) ^ 2 + (kb * (v0 + ets * (dus - dd)) + dl * dd - v1) ^ 2 + a ^ 2 * dd ^ 2 = s2s * (dd - dus) ^ 2 + a ^ 2 * dd ^ 2 := by
  subst es2s eets edus
  field_simp
  ring

/-- With filter factor f = ss²/(ss² + y) and all quantities positive, the squared bias (1 − f)²·dd² and the variance f²·sg²/ss² of the estimated contrast add up to Es = (y²·dd² + sg²·ss²)/(ss² + y)². -/
theorem squared_bias_plus_variance_closed_form (y ss sg dd Es : ℝ) (hy : 0 < y) (hss : 0 < ss) (hsg : 0 < sg) (hdd : 0 < dd)
    (eEs : Es = (y ^ 2 * dd ^ 2 + sg ^ 2 * ss ^ 2) / (ss ^ 2 + y) ^ 2) :
    (1 - ss ^ 2 / (ss ^ 2 + y)) ^ 2 * dd ^ 2 + (ss ^ 2 / (ss ^ 2 + y)) ^ 2 * sg ^ 2 / ss ^ 2 = Es := by
  subst eEs
  field_simp
  ring

/-- For positive y, ss, sg and dd, the derivative of the mean square error with respect to the squared regularisation parameter y is 2·ss²·(y·dd² − sg²)/(ss² + y)³. -/
theorem mean_square_error_deriv_in_squared_parameter (y ss sg dd : ℝ) (hy : 0 < y) (hss : 0 < ss) (hsg : 0 < sg) (hdd : 0 < dd) :
    deriv (fun y ↦ (y ^ 2 * dd ^ 2 + sg ^ 2 * ss ^ 2) / (ss ^ 2 + y) ^ 2) y = 2 * ss ^ 2 * (y * dd ^ 2 - sg ^ 2) / (ss ^ 2 + y) ^ 3 := by
  have hder : HasDerivAt (fun y ↦ (y ^ 2 * dd ^ 2 + sg ^ 2 * ss ^ 2) / (ss ^ 2 + y) ^ 2) _ y :=
    ((((hasDerivAt_id' _).fun_pow 2).mul_const (dd ^ 2)).add_const (sg ^ 2 * ss ^ 2)).fun_div (((hasDerivAt_id' _).const_add (ss ^ 2)).fun_pow 2) (by positivity)
  rw [hder.deriv]
  field_simp
  ring

/-- For positive ss, sg and dd, the mean square error at y = sg²/dd² equals the filter factor there, ss²·dd²/(ss²·dd² + sg²), times the unregularised variance sg²/ss². -/
theorem mean_square_error_at_noise_to_contrast_ratio (ss sg dd : ℝ) (hss : 0 < ss) (hsg : 0 < sg) (hdd : 0 < dd) :
    ((sg ^ 2 / dd ^ 2) ^ 2 * dd ^ 2 + sg ^ 2 * ss ^ 2) / (ss ^ 2 + sg ^ 2 / dd ^ 2) ^ 2 = ss ^ 2 * dd ^ 2 / (ss ^ 2 * dd ^ 2 + sg ^ 2) * sg ^ 2 / ss ^ 2 := by
  field_simp
  ring

/-- Let dl > 0 be the magnitude of half the kernel difference and kk + dl the mean kernel value, with kk > 0 held fixed. The derivative of the sensitivity dl/√(1 + (kk + dl)²) with respect to dl is (1 + kk·(kk + dl))/(1 + (kk + dl)²)^(3/2). -/
theorem sensitivity_deriv_in_kernel_half_difference (dl kk : ℝ) (hdl : 0 < dl) (hkk : 0 < kk) :
    deriv (fun dl ↦ dl / √(1 + (kk + dl) ^ 2)) dl = (1 + kk * (kk + dl)) / (√(1 + (kk + dl) ^ 2)) ^ 3 := by
  have hder : HasDerivAt (fun dl ↦ dl / √(1 + (kk + dl) ^ 2)) _ dl :=
    (hasDerivAt_id' _).fun_div (((((hasDerivAt_id' _).const_add kk).fun_pow 2).const_add 1).sqrt (by positivity)) (by positivity)
  rw [hder.deriv]
  field_simp
  rw [Real.sq_sqrt (by positivity)]
  ring

/-- For one orientation, with y = |u| and positive x, y and qq, the integrand of the kernel difference k₂ − kk is cos ψ − cos φ, where φ = y·x and ψ = φ/qq³. Its derivative with respect to x, multiplied by x, equals φ·sin φ − ψ·sin ψ. -/
theorem kernel_difference_integrand_deriv_in_reduced_time (x qq y : ℝ) (hx : 0 < x) (hqq : 0 < qq) (hy : 0 < y) :
    x * deriv (fun x ↦ cos (y * x / qq ^ 3) - cos (y * x)) x = y * x * sin (y * x) - y * x / qq ^ 3 * sin (y * x / qq ^ 3) := by
  have hder : HasDerivAt (fun x ↦ cos (y * x / qq ^ 3) - cos (y * x)) _ x :=
    (((hasDerivAt_id' _).const_mul y).div_const (qq ^ 3)).cos.fun_sub ((hasDerivAt_id' _).const_mul y).cos
  rw [hder.deriv]
  ring

end TikhonovInversionOfADipolarTrace
